import Mathlib

/-!
# Exchange local-field factor of the electron gas: scaling and a derivative identity

Electrons of mass ms fill a parabolic band to Fermi wave number kf at zero temperature; hb is ħ. At wave number q = Qs·kf, the Coulomb interaction is v = vf/Qs², and the free response is χ₀ = −ms·kf·Ls/(π²hb²), with Ls the dimensionless Lindhard function. The exchange local-field factor is Gₓ = −χ₁/(vχ₀²), where the first-order spin response is taken as

χ₁ = −(kf⁶/(2π)⁶)·vf·(ms/(hb²kf²Qs))²·Js,

Js = −∫d³k d³p Δn(k)Δn(p)(1/z−1/z′)²/|k−p|².

Js includes this minus sign and is assumed positive, corresponding to Gₓ > 0. The wave vectors k, p are in units of kf, with components z, z′ along q. Δn is the filled unit sphere centered at z = Qs/2 minus that centered at z = −Qs/2. For z, z′ > 0, eta is the hyperbolic distance used in reducing the integral: cosh(eta) = 1+|k−p|²/(2zz′).
-/

open Real

namespace ExchangeLocalFieldFactorOfThe

/-- For positive kf, ms, hb, vf, Qs, Ls and Js, the ratio χ₁/(vχ₀²), which is −Gₓ, equals −Js/(64π²Ls²). The prefactors containing the Fermi wave number, the mass, ħ and the interaction strength cancel. -/
theorem dimensional_factors_cancel_in_exchange_local_field (kf ms hb vf Qs Js Ls : ℝ) (hkf : 0 < kf) (hms : 0 < ms) (hhb : 0 < hb) (hvf : 0 < vf)
    (hQs : 0 < Qs) (hJs : 0 < Js) (hLs : 0 < Ls) :
    (-(kf ^ 6 / (2 * π) ^ 6 * vf * (ms / (hb ^ 2 * kf ^ 2 * Qs)) ^ 2 * Js)) / (vf / Qs ^ 2 * (ms * kf * Ls / (π ^ 2 * hb ^ 2)) ^ 2) = (-Js) / (64 * π ^ 2 * Ls ^ 2) := by
  field_simp
  ring

/-- For a hyperbolic distance eta > 0, the derivative of eta/sinh(eta) with respect to eta is (1 − eta·coth(eta))/sinh(eta). -/
theorem deriv_hyperbolic_distance_div_sinh (eta : ℝ) (heta : 0 < eta) :
    deriv (fun eta ↦ eta / sinh eta) eta = (1 - eta * cosh eta / sinh eta) / sinh eta := by
  have hder : HasDerivAt (fun eta ↦ eta / sinh eta) _ eta :=
    (hasDerivAt_id' _).fun_div (hasDerivAt_id' _).sinh (by positivity)
  rw [hder.deriv]
  field_simp

end ExchangeLocalFieldFactorOfThe
